import Mathlib

/-!
# Energy identities for the r(2,−1) resonance and the axial constant A₀ of a CHF₃-type molecule

A C₃ᵥ symmetric top with angular momentum J and axial projection k has assumed ground energies
E₀(J,k) = B₀J(J+1)+(A₀−B₀)k²−D_J·J²(J+1)²−D_JK·J(J+1)k²−D_K·k⁴.
A degenerate fundamental (origin ν₀, vibrational angular momentum l = ±1) has uncoupled states |k,l⟩ with energies
E(J,k,l) = ν₀+BJ(J+1)+(A−B)k²−2Aζkl.
The r(2,−1) coupling joins |k,−1⟩ to |k−1,+1⟩, so lines from ground levels (J,K) and (J,K+3) can share an upper level, forming a loop.

Ag, Bg are the ground-state axial and perpendicular rotational constants A₀, B₀; As, Bs the upper-state A, B; Dj, Djk, Dk the centrifugal distortion constants D_J, D_JK, D_K. zs is the Coriolis constant ζ, Az the product Aζ, and es a shift ε. Js, ks, Ks are J, k, K; ns is n = K+3/2, the coupled pair's mean projection. Write δ = A(1+2ζ)−B. The theorems take all variables as positive reals.
-/

open Real

namespace EnergyIdentitiesForTheRResonance

/-- The gap E(J,k,−1) − E(J,k−1,+1) between the uncoupled states equals (2k−1)δ. The terms ν₀ + BJ(J+1), common to both energies, are left out. -/
theorem uncoupled_gap_factorises (ks As Bs zs : ℝ) (hks : 0 < ks) (hAs : 0 < As) (hBs : 0 < Bs) (hzs : 0 < zs) :
    (As - Bs) * ks ^ 2 + 2 * As * zs * ks - ((As - Bs) * (ks - 1) ^ 2 - 2 * As * zs * (ks - 1)) = (2 * ks - 1) * (As * (1 + 2 * zs) - Bs) := by
  ring

/-- The ground-state difference E₀(J,K+3) − E₀(J,K), written without the terms independent of k, equals 3(2K+3)[A₀ − B₀ − D_JK·J(J+1)] − D_K[(K+3)⁴ − K⁴]. -/
theorem loop_difference_of_ground_energies (Js Ks Ag Bg Djk Dk : ℝ) (hJs : 0 < Js) (hKs : 0 < Ks) (hAg : 0 < Ag) (hBg : 0 < Bg)
    (hDjk : 0 < Djk) (hDk : 0 < Dk) :
    (Ag - Bg) * (Ks + 3) ^ 2 - Djk * Js * (Js + 1) * (Ks + 3) ^ 2 - Dk * (Ks + 3) ^ 4 - ((Ag - Bg) * Ks ^ 2 - Djk * Js * (Js + 1) * Ks ^ 2 - Dk * Ks ^ 4) = 3 * (2 * Ks + 3) * (Ag - Bg - Djk * Js * (Js + 1)) - Dk * ((Ks + 3) ^ 4 - Ks ^ 4) := by
  ring

/-- The two forms of the squared ladder factor between the projections k and k−1 agree: (J+k)(J−k+1) = J(J+1) − k(k−1). -/
theorem ladder_factor_forms_agree (Js ks : ℝ) (hJs : 0 < Js) (hks : 0 < ks) :
    (Js + ks) * (Js - ks + 1) = Js * (Js + 1) - ks * (ks - 1) := by
  ring

/-- For the uncoupled state with k = n − 1/2 and l = +1, the k-dependent part of the energy equals (A−B)(n² + 1/4) + Aζ − nδ. -/
theorem l_plus_energy_is_mean_minus_n_delta (As Bs zs ns : ℝ) (hAs : 0 < As) (hBs : 0 < Bs) (hzs : 0 < zs) (hns : 0 < ns) :
    (As - Bs) * (ns - 1 / 2) ^ 2 - 2 * As * zs * (ns - 1 / 2) = (As - Bs) * (ns ^ 2 + 1 / 4) + As * zs - ns * (As * (1 + 2 * zs) - Bs) := by
  ring

/-- For the uncoupled state with k = n + 1/2 and l = −1, the k-dependent part of the energy equals (A−B)(n² + 1/4) + Aζ + nδ. -/
theorem l_minus_energy_is_mean_plus_n_delta (As Bs zs ns : ℝ) (hAs : 0 < As) (hBs : 0 < Bs) (hzs : 0 < zs) (hns : 0 < ns) :
    (As - Bs) * (ns + 1 / 2) ^ 2 + 2 * As * zs * (ns + 1 / 2) = (As - Bs) * (ns ^ 2 + 1 / 4) + As * zs + ns * (As * (1 + 2 * zs) - Bs) := by
  ring

/-- With n = K + 3/2, the loop expression 6n[A₀ − B₀ − D_JK·J(J+1) − D_K(2n² + 9/2)] equals 3(2K+3)[A₀ − B₀ − D_JK·J(J+1)] − D_K[(K+3)⁴ − K⁴]. -/
theorem loop_difference_forms_agree (Js Ks Ag Bg Djk Dk : ℝ) (hJs : 0 < Js) (hKs : 0 < Ks) (hAg : 0 < Ag) (hBg : 0 < Bg)
    (hDjk : 0 < Djk) (hDk : 0 < Dk) :
    6 * (Ks + 3 / 2) * (Ag - Bg - Djk * Js * (Js + 1) - Dk * (2 * (Ks + 3 / 2) ^ 2 + 9 / 2)) = 3 * (2 * Ks + 3) * (Ag - Bg - Djk * Js * (Js + 1)) - Dk * ((Ks + 3) ^ 4 - Ks ^ 4) := by
  ring

/-- Raising each of ν₀, A, Aζ and A₀ by ε leaves the position of the line from ground level K to the uncoupled state |K+1,+1⟩ unchanged. The unshifted ν₀, the J(J+1) terms and the distortion terms are left out on both sides. -/
theorem line_to_l_plus_unchanged_by_common_shift (Ks As Bs es Az Ag Bg : ℝ) (hKs : 0 < Ks) (hAs : 0 < As) (hBs : 0 < Bs) (hes : 0 < es)
    (hAz : 0 < Az) (hAg : 0 < Ag) (hBg : 0 < Bg) :
    es + (As + es - Bs) * (Ks + 1) ^ 2 - 2 * (Az + es) * (Ks + 1) - (Ag + es - Bg) * Ks ^ 2 = (As - Bs) * (Ks + 1) ^ 2 - 2 * Az * (Ks + 1) - (Ag - Bg) * Ks ^ 2 := by
  ring

/-- Raising each of ν₀, A, Aζ and A₀ by ε leaves the position of the line from ground level K to the uncoupled state |K−1,−1⟩ unchanged. The unshifted ν₀, the J(J+1) terms and the distortion terms are left out on both sides. -/
theorem line_to_l_minus_unchanged_by_common_shift (Ks As Bs es Az Ag Bg : ℝ) (hKs : 0 < Ks) (hAs : 0 < As) (hBs : 0 < Bs) (hes : 0 < es)
    (hAz : 0 < Az) (hAg : 0 < Ag) (hBg : 0 < Bg) :
    es + (As + es - Bs) * (Ks - 1) ^ 2 + 2 * (Az + es) * (Ks - 1) - (Ag + es - Bg) * Ks ^ 2 = (As - Bs) * (Ks - 1) ^ 2 + 2 * Az * (Ks - 1) - (Ag - Bg) * Ks ^ 2 := by
  ring

/-- The ground-state difference E₀(J+1,K) − E₀(J,K), written without the terms independent of J, equals 2(J+1)(B₀ − D_JK·K²) − 4D_J(J+1)³. -/
theorem ground_difference_between_neighbouring_j (Js Ks Bg Dj Djk : ℝ) (hJs : 0 < Js) (hKs : 0 < Ks) (hBg : 0 < Bg) (hDj : 0 < Dj)
    (hDjk : 0 < Djk) :
    Bg * (Js + 1) * (Js + 2) - Dj * (Js + 1) ^ 2 * (Js + 2) ^ 2 - Djk * (Js + 1) * (Js + 2) * Ks ^ 2 - (Bg * Js * (Js + 1) - Dj * Js ^ 2 * (Js + 1) ^ 2 - Djk * Js * (Js + 1) * Ks ^ 2) = 2 * (Js + 1) * (Bg - Djk * Ks ^ 2) - 4 * Dj * (Js + 1) ^ 3 := by
  ring

/-- With n = K + 3/2, the factor 2n² + 9/2 that accompanies D_K in the loop expression equals K² + (K+3)², the sum of the squares of the two ground-state projections. -/
theorem loop_distortion_factor_is_sum_of_squares (Ks : ℝ) (hKs : 0 < Ks) :
    2 * (Ks + 3 / 2) ^ 2 + 9 / 2 = Ks ^ 2 + (Ks + 3) ^ 2 := by
  ring

end EnergyIdentitiesForTheRResonance
